import Mathlib

/-!
# An atom in a focused beam: field normalisation, radiative decay rate and effective beam area

A two-level atom sits at a beam's focus in a homogeneous, lossless, nonmagnetic medium of refractive index nn. Its transition has angular frequency w and dipole moment dd along x. Couplings are evaluated at w; hb is ħ, e0 the vacuum permittivity, cl the vacuum speed of light. In the medium, kk = nn·w/cl is the wavenumber and lm = 2π/kk the wavelength.

The positive-frequency field at the atom is iC∫a(u)d²u, where ⟨a†·a⟩ is the photon flux per solid angle in direction u; C2 is C². Grad is the radiative population decay rate, and et the squared overlap of the normalised beam and dipole modes. The effective area is the beam power divided by the intensity of the x-polarised plane wave driving the atom equally strongly. A paraxial Gaussian beam has amplitude ∝ exp(−θ²/t0²) at angle θ from its axis.
-/

open Real

namespace AnAtomInAFocusedBeam

/-- The squared plane-wave coefficient hb·w/(2·e0·nn²·(2π)³), multiplied by the factor kk²·nn/cl of the k-space volume element and by the factor 2π from the frequency integral, equals C2 = hb·w/(2·e0·nn·cl·lm²). -/
theorem field_normalisation_from_plane_wave_sum (w nn hb e0 cl kk lm C2 : ℝ) (hw : 0 < w) (hnn : 0 < nn) (hhb : 0 < hb) (he0 : 0 < e0)
    (hcl : 0 < cl) (ekk : kk = nn * w / cl) (elm : lm = 2 * π / kk)
    (eC2 : C2 = hb * w / (2 * e0 * nn * cl * lm ^ 2)) :
    2 * π * hb * w / (2 * e0 * nn ^ 2 * (2 * π) ^ 3) * kk ^ 2 * nn / cl = C2 := by
  subst eC2 elm ekk
  field_simp

/-- The squared coupling of the atom to the dipole mode, (8π/3)·dd²·C2/hb², equals the radiative decay rate in the medium, Grad = nn·dd²·w³/(3π·e0·hb·cl³). -/
theorem radiative_decay_rate_from_dipole_coupling (w nn dd hb e0 cl kk lm C2 Grad : ℝ) (hw : 0 < w) (hnn : 0 < nn) (hdd : 0 < dd)
    (hhb : 0 < hb) (he0 : 0 < e0) (hcl : 0 < cl) (ekk : kk = nn * w / cl)
    (elm : lm = 2 * π / kk) (eC2 : C2 = hb * w / (2 * e0 * nn * cl * lm ^ 2))
    (eGrad : Grad = nn * dd ^ 2 * w ^ 3 / (3 * π * e0 * hb * cl ^ 3)) :
    8 * π / 3 * dd ^ 2 * C2 / hb ^ 2 = Grad := by
  subst eGrad eC2 elm ekk
  field_simp
  ring

/-- The effective area, written as the photon energy hb·w divided by the equivalent plane-wave intensity per unit photon flux, 2·nn·e0·cl·C2·(8π/3)·et, equals σ₀/(4·et). Here σ₀ = 3·lm²/(2π) is the resonant weak-drive scattering cross-section. -/
theorem effective_area_eq_cross_section_div_four_squared_overlap (w nn hb e0 cl et kk lm C2 : ℝ) (hw : 0 < w) (hnn : 0 < nn) (hhb : 0 < hb) (he0 : 0 < e0)
    (hcl : 0 < cl) (het : 0 < et) (ekk : kk = nn * w / cl) (elm : lm = 2 * π / kk)
    (eC2 : C2 = hb * w / (2 * e0 * nn * cl * lm ^ 2)) :
    hb * w / (2 * nn * e0 * cl * C2 * 8 * π / 3 * et) = 3 * lm ^ 2 / (2 * π) / (4 * et) := by
  subst eC2 elm ekk
  field_simp
  ring

/-- With the paraxial Gaussian value 3·t0²/4 inserted for the squared overlap, the effective area σ₀/(3·t0²), where σ₀ = 3·lm²/(2π), equals π·w₀²/2 with the beam waist w₀ = lm/(π·t0). -/
theorem gaussian_effective_area_eq_half_pi_waist_squared (t0 w nn cl kk lm : ℝ) (ht0 : 0 < t0) (hw : 0 < w) (hnn : 0 < nn) (hcl : 0 < cl)
    (ekk : kk = nn * w / cl) (elm : lm = 2 * π / kk) :
    3 * lm ^ 2 / (2 * π) / (3 * t0 ^ 2) = π * (lm / (π * t0)) ^ 2 / 2 := by
  subst elm ekk
  field_simp

end AnAtomInAFocusedBeam
